import Mathlib

/-!
# Discarding the gradient of a Morse potential in three bond coordinates

A diatomic molecule has the Morse potential Vs = Ds·(1 − exp(−bb·(r − rm)))² at bond length r, with well depth Ds, range parameter bb and minimum at rm. The prescribed reference length rr need not equal rm. The quantities r, rr, rm, Ds and bb are positive. We write ys = exp(−bb·(rr − rm)) and f1s = 2·Ds·bb·ys·(1 − ys).

Discarding the gradient in a coordinate means subtracting from the potential its derivative with respect to that coordinate at the reference, times the coordinate's displacement from its reference value. The resulting shifted surfaces, evaluated at r, are Ers for the bond length r, Eus for the inverse distance u = 1/r (reference value 1/rr), and Erhos for the Simons–Parr–Finlan coordinate w = (r − rr)/r (reference value 0), for which r = rr/(1 − w).
-/

open Real

namespace DiscardingTheGradientOfAMorse

/-- The derivative of the Morse potential with respect to the bond length, at the reference length rr, is f1s = 2·Ds·bb·ys·(1 − ys). -/
theorem morse_slope_at_reference (rr bb rm Ds ys f1s : ℝ) (hrr : 0 < rr) (hbb : 0 < bb) (hrm : 0 < rm) (hDs : 0 < Ds)
    (eys : ys = exp ((-bb) * (rr - rm))) (ef1s : f1s = 2 * Ds * bb * ys * (1 - ys)) :
    deriv (fun r ↦ Ds * (1 - exp ((-bb) * (r - rm))) ^ 2) rr = f1s := by
  subst ef1s eys
  have hder : HasDerivAt (fun r ↦ Ds * (1 - exp ((-bb) * (r - rm))) ^ 2) _ rr :=
    (((((hasDerivAt_id' _).sub_const rm).const_mul (-bb)).exp.const_sub 1).fun_pow 2).const_mul Ds
  rw [hder.deriv]
  ring

/-- Discarding the gradient of the Morse potential in the inverse distance gives the surface Eus = Vs − f1s·rr·(r − rr)/r. -/
theorem inverse_distance_shifted_surface_in_bond_length (r rr bb rm Ds Vs Eus ys f1s : ℝ) (hr : 0 < r) (hrr : 0 < rr) (hbb : 0 < bb)
    (hrm : 0 < rm) (hDs : 0 < Ds) (eVs : Vs = Ds * (1 - exp ((-bb) * (r - rm))) ^ 2)
    (eEus : Eus = Vs - deriv (fun u ↦ Ds * (1 - exp ((-bb) * (1 / u - rm))) ^ 2) (1 / rr) * (1 / r - 1 / rr))
    (eys : ys = exp ((-bb) * (rr - rm))) (ef1s : f1s = 2 * Ds * bb * ys * (1 - ys)) :
    Eus = Vs - f1s * rr * (r - rr) / r := by
  subst ef1s eys eEus eVs
  have hder : HasDerivAt (fun u ↦ Ds * (1 - exp ((-bb) * (1 / u - rm))) ^ 2) _ (1 / rr) :=
    ((((((hasDerivAt_const _ 1).fun_div (hasDerivAt_id' _) (by positivity)).sub_const rm).const_mul (-bb)).exp.const_sub 1).fun_pow 2).const_mul Ds
  rw [hder.deriv]
  field_simp
  ring

/-- Discarding the gradient of the Morse potential in the inverse distance or in the Simons–Parr–Finlan coordinate gives the same energy at every positive bond length. -/
theorem inverse_distance_and_simons_parr_finlan_surfaces_coincide (r rr bb rm Ds Vs Erhos Eus : ℝ) (hr : 0 < r) (hrr : 0 < rr) (hbb : 0 < bb)
    (hrm : 0 < rm) (hDs : 0 < Ds) (eVs : Vs = Ds * (1 - exp ((-bb) * (r - rm))) ^ 2)
    (eErhos : Erhos = Vs - deriv (fun w ↦ Ds * (1 - exp ((-bb) * (rr / (1 - w) - rm))) ^ 2) 0 * (r - rr) / r)
    (eEus : Eus = Vs - deriv (fun u ↦ Ds * (1 - exp ((-bb) * (1 / u - rm))) ^ 2) (1 / rr) * (1 / r - 1 / rr)) :
    Eus = Erhos := by
  subst eEus eErhos eVs
  have hder1 : HasDerivAt (fun u ↦ Ds * (1 - exp ((-bb) * (1 / u - rm))) ^ 2) _ (1 / rr) :=
    ((((((hasDerivAt_const _ 1).fun_div (hasDerivAt_id' _) (by positivity)).sub_const rm).const_mul (-bb)).exp.const_sub 1).fun_pow 2).const_mul Ds
  have hder2 : HasDerivAt (fun w ↦ Ds * (1 - exp ((-bb) * (rr / (1 - w) - rm))) ^ 2) _ 0 :=
    ((((((hasDerivAt_const _ rr).fun_div ((hasDerivAt_id' _).const_sub 1) (by positivity)).sub_const rm).const_mul (-bb)).exp.const_sub 1).fun_pow 2).const_mul Ds
  rw [hder1.deriv, hder2.deriv]
  field_simp
  ring

/-- The Morse surfaces with the gradient discarded in the inverse distance and in the bond length differ by Eus − Ers = f1s·(r − rr)²/r. -/
theorem inverse_distance_minus_bond_length_shifted_surface (r rr bb rm Ds Vs ys f1s Ers Eus : ℝ) (hr : 0 < r) (hrr : 0 < rr) (hbb : 0 < bb)
    (hrm : 0 < rm) (hDs : 0 < Ds) (eVs : Vs = Ds * (1 - exp ((-bb) * (r - rm))) ^ 2)
    (eys : ys = exp ((-bb) * (rr - rm))) (ef1s : f1s = 2 * Ds * bb * ys * (1 - ys))
    (eErs : Ers = Vs - f1s * (r - rr))
    (eEus : Eus = Vs - deriv (fun u ↦ Ds * (1 - exp ((-bb) * (1 / u - rm))) ^ 2) (1 / rr) * (1 / r - 1 / rr)) :
    Eus - Ers = f1s * (r - rr) ^ 2 / r := by
  subst eEus eErs ef1s eys eVs
  have hder : HasDerivAt (fun u ↦ Ds * (1 - exp ((-bb) * (1 / u - rm))) ^ 2) _ (1 / rr) :=
    ((((((hasDerivAt_const _ 1).fun_div (hasDerivAt_id' _) (by positivity)).sub_const rm).const_mul (-bb)).exp.const_sub 1).fun_pow 2).const_mul Ds
  rw [hder.deriv]
  field_simp
  ring

end DiscardingTheGradientOfAMorse
